import Mathlib

/-!
# Etch per cycle of a binary compound

A compound of two elements is etched in cycles. Each removal step takes away the fraction p of the first element's atoms in a modified surface layer and the fraction q of the second's, whatever the layer's composition. The layer is then refilled from the bulk to the same total number of compound atoms, with the atoms entering in bulk proportions. The bulk atomic fractions are x for the first element and y = 1 − x for the second.

Losses are counted per cycle, as fractions of the compound atoms in the full layer. In the steady state the total loss is 1 / (x / p + y / q), the weighted harmonic mean of p and q. The first element then makes up the fraction (x / p) / (x / p + y / q) of the layer just before removal.
-/

open Real

namespace EtchPerCycleOfABinary

/-- The relative change of the steady loss per relative change of p, with q and the bulk fractions held fixed, equals the first element's fraction in the layer just before removal. -/
theorem log_sensitivity_of_steady_loss_eq_surface_fraction (x y p q : ℝ) (hx : 0 < x) (hy : 0 < y) (hp : 0 < p) (hq : 0 < q) :
    p * deriv (fun p ↦ log (1 / (x / p + y / q))) p = x / p / (x / p + y / q) := by
  have hder : HasDerivAt (fun p ↦ log (1 / (x / p + y / q))) _ p :=
    ((hasDerivAt_const _ 1).fun_div (((hasDerivAt_const _ x).fun_div (hasDerivAt_id' _) (by positivity)).add_const (y / q)) (by positivity)).log (by positivity)
  rw [hder.deriv]
  field_simp
  ring

/-- For a layer that starts with the bulk composition, the loss in the first cycle minus the steady loss is x(1 − x)(p − q)² / ((1 − x)p + xq). -/
theorem first_cycle_loss_sub_steady_loss (x p q : ℝ) (hx : 0 < x) (hp : 0 < p) (hq : 0 < q) (hne : x / p + (1 - x) / q ≠ 0)
    (hne1 : (1 - x) * p + x * q ≠ 0) :
    x * p + (1 - x) * q - 1 / (x / p + (1 - x) / q) = x * (1 - x) * (p - q) ^ 2 / ((1 - x) * p + x * q) := by
  grind

end EtchPerCycleOfABinary
